import Mathlib

/-!
# Two-step breakthrough of a carbon bed with a coarse and a fine region

An initially clean carbon bed of length Ls receives a steady flow with dilute contaminant concentration cs. Parallel coarse and fine regions (area fractions P, 1−P; superficial velocities uc, uf; area-weighted mean Um) exchange no gas and have sharp fronts. The mixed outlet concentration rises in two steps, coarse region first, with a plateau at the fraction YP of cs. With equal capacity qs per bed volume, TB is the fine region's breakthrough time and TS the stoichiometric time (total capacity over contaminant feed rate). With separate capacities qc, qf, the coarse and fine breakthrough times are TAk, TBk.

From measured first and second step times Ta, Tb and plateau fraction Y, one infers, for equal capacities, the stoichiometric time GS, the coarse area fraction FS and the fraction US of capacity used at first breakthrough. The ratio Tb/Ta is rr.
-/

open Real

namespace TwoStepBreakthroughOfACarbon

/-- With equal capacities, the fine region's share of the flow, 1 − YP, times its breakthrough time equals its area fraction times the stoichiometric time. -/
theorem fine_flow_share_times_second_step_time (qs cs Ls uc uf P TB Um TS YP : ℝ) (hqs : 0 < qs) (hcs : 0 < cs) (hLs : 0 < Ls)
    (huc : 0 < uc) (huf : 0 < uf) (hP : 0 < P) (hne : cs * Um ≠ 0) (hne1 : Um ≠ 0)
    (eTB : TB = qs * Ls / (cs * uf)) (eUm : Um = P * uc + (1 - P) * uf)
    (eTS : TS = qs * Ls / (cs * Um)) (eYP : YP = P * uc / Um) :
    (1 - YP) * TB = (1 - P) * TS := by
  subst eYP eTS eUm eTB
  field_simp
  ring

/-- The relative sensitivity of the inferred stoichiometric time to the first step time, (Ta/GS)·∂GS/∂Ta, equals the coarse area fraction FS. -/
theorem stoichiometric_time_sensitivity_to_first_step (Ta Tb Y GS FS : ℝ) (hTa : 0 < Ta) (hTb : 0 < Tb) (hY : 0 < Y) (hne : GS ≠ 0)
    (eGS : GS = Y * Ta + (1 - Y) * Tb) (eFS : FS = Y * Ta / GS) :
    Ta * deriv (fun Ta ↦ Y * Ta + (1 - Y) * Tb) Ta / GS = FS := by
  subst eFS eGS
  have hder : HasDerivAt (fun Ta ↦ Y * Ta + (1 - Y) * Tb) _ Ta :=
    ((hasDerivAt_id' _).const_mul Y).add_const ((1 - Y) * Tb)
  rw [hder.deriv]
  ring

/-- The relative sensitivity of the inferred stoichiometric time to the second step time, (Tb/GS)·∂GS/∂Tb, equals the fine area fraction 1 − FS. -/
theorem stoichiometric_time_sensitivity_to_second_step (Ta Tb Y GS FS : ℝ) (hTa : 0 < Ta) (hTb : 0 < Tb) (hY : 0 < Y) (hne : GS ≠ 0)
    (eGS : GS = Y * Ta + (1 - Y) * Tb) (eFS : FS = Y * Ta / GS) :
    Tb * deriv (fun Tb ↦ Y * Ta + (1 - Y) * Tb) Tb / GS = 1 - FS := by
  subst eFS eGS
  have hder : HasDerivAt (fun Tb ↦ Y * Ta + (1 - Y) * Tb) _ Tb :=
    ((hasDerivAt_id' _).const_mul (1 - Y)).const_add (Y * Ta)
  rw [hder.deriv]
  grind

/-- The derivative of the inferred stoichiometric time with respect to the plateau fraction, divided by that time, is −(Tb − Ta)/GS. -/
theorem stoichiometric_time_sensitivity_to_plateau (Ta Tb Y GS : ℝ) (hTa : 0 < Ta) (hTb : 0 < Tb) (hY : 0 < Y) (hne : GS ≠ 0)
    (eGS : GS = Y * Ta + (1 - Y) * Tb) :
    deriv (fun Y ↦ Y * Ta + (1 - Y) * Tb) Y / GS = (-(Tb - Ta)) / GS := by
  subst eGS
  have hder : HasDerivAt (fun Y ↦ Y * Ta + (1 - Y) * Tb) _ Y :=
    ((hasDerivAt_id' _).mul_const Ta).fun_add (((hasDerivAt_id' _).const_sub 1).mul_const Tb)
  rw [hder.deriv]
  ring

/-- The relative sensitivity of the used fraction of the capacity to the first step time, (Ta/US)·∂US/∂Ta, equals 1 − FS. -/
theorem used_fraction_sensitivity_to_first_step (Ta Tb Y GS FS US : ℝ) (hTa : 0 < Ta) (hTb : 0 < Tb) (hY : 0 < Y) (hne : GS ≠ 0)
    (hne1 : US ≠ 0) (hne2 : Y * Ta + (1 - Y) * Tb ≠ 0) (eGS : GS = Y * Ta + (1 - Y) * Tb)
    (eFS : FS = Y * Ta / GS) (eUS : US = Ta / GS) :
    Ta * deriv (fun Ta ↦ Ta / (Y * Ta + (1 - Y) * Tb)) Ta / US = 1 - FS := by
  subst eUS eFS eGS
  have hder : HasDerivAt (fun Ta ↦ Ta / (Y * Ta + (1 - Y) * Tb)) _ Ta :=
    (hasDerivAt_id' _).fun_div (((hasDerivAt_id' _).const_mul Y).add_const ((1 - Y) * Tb)) hne2
  rw [hder.deriv]
  grind

/-- The relative sensitivity of the used fraction of the capacity to the second step time, (Tb/US)·∂US/∂Tb, equals −(1 − FS). -/
theorem used_fraction_sensitivity_to_second_step (Ta Tb Y GS FS US : ℝ) (hTa : 0 < Ta) (hTb : 0 < Tb) (hY : 0 < Y) (hne : GS ≠ 0)
    (hne1 : US ≠ 0) (hne2 : Y * Ta + (1 - Y) * Tb ≠ 0) (eGS : GS = Y * Ta + (1 - Y) * Tb)
    (eFS : FS = Y * Ta / GS) (eUS : US = Ta / GS) :
    Tb * deriv (fun Tb ↦ Ta / (Y * Ta + (1 - Y) * Tb)) Tb / US = -(1 - FS) := by
  subst eUS eFS eGS
  have hder : HasDerivAt (fun Tb ↦ Ta / (Y * Ta + (1 - Y) * Tb)) _ Tb :=
    (hasDerivAt_const _ Ta).fun_div (((hasDerivAt_id' _).const_mul (1 - Y)).const_add (Y * Ta)) hne2
  rw [hder.deriv]
  grind

/-- The derivative of the used fraction of the capacity with respect to the plateau fraction, divided by the used fraction, is (Tb − Ta)/GS. -/
theorem used_fraction_sensitivity_to_plateau (Ta Tb Y GS US : ℝ) (hTa : 0 < Ta) (hTb : 0 < Tb) (hY : 0 < Y) (hne : GS ≠ 0)
    (hne1 : US ≠ 0) (hne2 : Y * Ta + (1 - Y) * Tb ≠ 0) (eGS : GS = Y * Ta + (1 - Y) * Tb)
    (eUS : US = Ta / GS) :
    deriv (fun Y ↦ Ta / (Y * Ta + (1 - Y) * Tb)) Y / US = (Tb - Ta) / GS := by
  subst eUS eGS
  have hder : HasDerivAt (fun Y ↦ Ta / (Y * Ta + (1 - Y) * Tb)) _ Y :=
    (hasDerivAt_const _ Ta).fun_div (((hasDerivAt_id' _).mul_const Ta).fun_add (((hasDerivAt_id' _).const_sub 1).mul_const Tb)) hne2
  rw [hder.deriv]
  field_simp
  ring

/-- The relative sensitivity of the inferred coarse area fraction to the first step time, (Ta/FS)·∂FS/∂Ta, equals 1 − FS. -/
theorem coarse_fraction_sensitivity_to_first_step (Ta Tb Y GS FS : ℝ) (hTa : 0 < Ta) (hTb : 0 < Tb) (hY : 0 < Y) (hne : GS ≠ 0)
    (hne1 : FS ≠ 0) (hne2 : Y * Ta + (1 - Y) * Tb ≠ 0) (eGS : GS = Y * Ta + (1 - Y) * Tb)
    (eFS : FS = Y * Ta / GS) :
    Ta * deriv (fun Ta ↦ Y * Ta / (Y * Ta + (1 - Y) * Tb)) Ta / FS = 1 - FS := by
  subst eFS eGS
  have hder : HasDerivAt (fun Ta ↦ Y * Ta / (Y * Ta + (1 - Y) * Tb)) _ Ta :=
    ((hasDerivAt_id' _).const_mul Y).fun_div (((hasDerivAt_id' _).const_mul Y).add_const ((1 - Y) * Tb)) hne2
  rw [hder.deriv]
  grind

/-- The relative sensitivity of the inferred coarse area fraction to the second step time, (Tb/FS)·∂FS/∂Tb, equals −(1 − FS). -/
theorem coarse_fraction_sensitivity_to_second_step (Ta Tb Y GS FS : ℝ) (hTa : 0 < Ta) (hTb : 0 < Tb) (hY : 0 < Y) (hne : GS ≠ 0)
    (hne1 : FS ≠ 0) (hne2 : Y * Ta + (1 - Y) * Tb ≠ 0) (eGS : GS = Y * Ta + (1 - Y) * Tb)
    (eFS : FS = Y * Ta / GS) :
    Tb * deriv (fun Tb ↦ Y * Ta / (Y * Ta + (1 - Y) * Tb)) Tb / FS = -(1 - FS) := by
  subst eFS eGS
  have hder : HasDerivAt (fun Tb ↦ Y * Ta / (Y * Ta + (1 - Y) * Tb)) _ Tb :=
    (hasDerivAt_const _ (Y * Ta)).fun_div (((hasDerivAt_id' _).const_mul (1 - Y)).const_add (Y * Ta)) hne2
  rw [hder.deriv]
  grind

/-- The derivative of the inferred coarse area fraction with respect to the plateau fraction, divided by the coarse area fraction, is (1 − FS)/(Y(1 − Y)). -/
theorem coarse_fraction_sensitivity_to_plateau (Ta Tb Y GS FS : ℝ) (hTa : 0 < Ta) (hTb : 0 < Tb) (hY : 0 < Y) (hne : GS ≠ 0)
    (hne1 : FS ≠ 0) (hne2 : Y * Ta + (1 - Y) * Tb ≠ 0) (hne3 : Y * (1 - Y) ≠ 0)
    (eGS : GS = Y * Ta + (1 - Y) * Tb) (eFS : FS = Y * Ta / GS) :
    deriv (fun Y ↦ Y * Ta / (Y * Ta + (1 - Y) * Tb)) Y / FS = (1 - FS) / (Y * (1 - Y)) := by
  subst eFS eGS
  have hder : HasDerivAt (fun Y ↦ Y * Ta / (Y * Ta + (1 - Y) * Tb)) _ Y :=
    ((hasDerivAt_id' _).mul_const Ta).fun_div (((hasDerivAt_id' _).mul_const Ta).fun_add (((hasDerivAt_id' _).const_sub 1).mul_const Tb)) hne2
  rw [hder.deriv]
  grind

/-- At a fixed plateau fraction, the used fraction of the capacity, written as 1/(Y + (1 − Y)·rr), has the derivative −(1 − Y)/(Y + (1 − Y)·rr)² with respect to the ratio rr of the step times. -/
theorem used_fraction_derivative_in_step_time_ratio (rr Y : ℝ) (hrr : 0 < rr) (hY : 0 < Y) (hne : Y + (1 - Y) * rr ≠ 0)
    (hne1 : (Y + (1 - Y) * rr) ^ 2 ≠ 0) :
    deriv (fun rr ↦ 1 / (Y + (1 - Y) * rr)) rr = (-(1 - Y)) / (Y + (1 - Y) * rr) ^ 2 := by
  have hder : HasDerivAt (fun rr ↦ 1 / (Y + (1 - Y) * rr)) _ rr :=
    (hasDerivAt_const _ 1).fun_div (((hasDerivAt_id' _).const_mul (1 - Y)).const_add Y) hne
  rw [hder.deriv]
  ring

/-- When the two regions have their own capacities, the ratio of coarse to fine area, P/(1 − P), equals YP·TAk divided by (qc/qf)·(1 − YP)·TBk. -/
theorem area_ratio_with_unequal_capacities (cs Ls uc uf qc qf P TAk TBk Um YP : ℝ) (hcs : 0 < cs) (hLs : 0 < Ls) (huc : 0 < uc)
    (huf : 0 < uf) (hqc : 0 < qc) (hqf : 0 < qf) (hP : 0 < P) (hne : Um ≠ 0)
    (hne1 : qc / qf * (1 - YP) * TBk ≠ 0) (hne2 : 1 - P ≠ 0)
    (eTAk : TAk = qc * Ls / (cs * uc)) (eTBk : TBk = qf * Ls / (cs * uf))
    (eUm : Um = P * uc + (1 - P) * uf) (eYP : YP = P * uc / Um) :
    YP * TAk / (qc / qf * (1 - YP) * TBk) = P / (1 - P) := by
  subst eYP eUm eTBk eTAk
  field_simp
  ring

end TwoStepBreakthroughOfACarbon
